import Mathlib

/-!
# Acoustic streaming between two wafers: wall layers and core flow

A standing sound wave drives steady streaming in a liquid (density ρ, kinematic viscosity ν, sound speed c) between rigid wafers at y = ±Hs. In the core, outside thin wall layers, its velocity is U cos(th) and its pressure −ρc·U0 cos(kx) sin(th), with U = U0 sin(kx), wavenumber k, distance x from a velocity node, and phase th = ωt. Up is dU/dx. The layer thickness is dl = √(2ν/ω), and eta = z/dl, with z the distance from the wafer. In a layer, the oscillating velocities u₁ along x and w₁ along z have period means ⟨u₁²⟩ = U²·gg/2 and ⟨u₁w₁⟩ = dl·U·Up·gg/4. There the steady velocity u₂ obeys ρν ∂²u₂/∂z² = dP/dx + ρ·U·Up·ff, where P is the mean pressure p₂ plus the core wave's mean kinetic minus potential energy density. uL is the steady core velocity along x, extrapolated to the wafers.
-/

open Real

namespace AcousticStreamingBetweenTwoWafersWall

/-- The oscillating velocity along the wafer in the wall layer, u₁ = U[cos(th) − exp(−eta) cos(th − eta)], is zero at the wafer surface, eta = 0, at every phase. -/
theorem tangential_oscillation_vanishes_on_wafer (x k U0 th : ℝ) (hx : 0 < x) (hk : 0 < k) (hU0 : 0 < U0) :
    U0 * sin (k * x) * (cos th - exp (-0) * cos (th - 0)) = 0 := by
  norm_num

/-- The expression for the oscillating velocity w₁ normal to the wafer in the wall layer is zero at the wafer surface, eta = 0, at every phase. -/
theorem normal_oscillation_vanishes_on_wafer (x k U0 dl th : ℝ) (hx : 0 < x) (hk : 0 < k) (hU0 : 0 < U0) (hdl : 0 < dl) :
    dl * deriv (fun x ↦ U0 * sin (k * x)) x * ((cos th + sin th - exp (-0) * (cos (th - 0) + sin (th - 0))) / 2) = 0 := by
  have hder : HasDerivAt (fun x ↦ U0 * sin (k * x)) _ x :=
    ((hasDerivAt_id' _).const_mul k).sin.const_mul U0
  rw [hder.deriv]
  norm_num

/-- With gg = 1 − 2 exp(−eta) cos(eta) + exp(−2 eta), the combination gg − 1 + (1/4) d(gg)/d(eta) in the layer's mean momentum balance equals ff = [exp(−2 eta) + exp(−eta)(sin(eta) − 3 cos(eta))]/2. -/
theorem wall_layer_forcing_closed_form (eta ff gg : ℝ) (heta : 0 < eta)
    (eff : ff = (exp ((-2) * eta) + exp (-eta) * (sin eta - 3 * cos eta)) / 2)
    (egg : gg = 1 - 2 * exp (-eta) * cos eta + exp ((-2) * eta)) :
    gg - 1 + deriv (fun eta ↦ 1 - 2 * exp (-eta) * cos eta + exp ((-2) * eta)) eta / 4 = ff := by
  subst egg eff
  have hder : HasDerivAt (fun eta ↦ 1 - 2 * exp (-eta) * cos eta + exp ((-2) * eta)) _ eta :=
    ((((hasDerivAt_id' _).fun_neg.exp.const_mul 2).fun_mul (hasDerivAt_id' _).cos).const_sub 1).fun_add ((hasDerivAt_id' _).const_mul (-2)).exp
  rw [hder.deriv]
  ring

/-- Rayleigh's streaming profile for a thin gap, u = (uL/2)(3y²/Hs² − 1), takes the value −uL/2 on the midplane y = 0. -/
theorem rayleigh_midplane_velocity_eq_neg_half_limiting_velocity (Hs uL : ℝ) (hHs : 0 < Hs) :
    uL / 2 * (3 * 0 ^ 2 / Hs ^ 2 - 1) = (-uL) / 2 := by
  ring

/-- The expression sin(2kx)[y sinh(2k·Hs) cosh(2ky) − Hs cosh(2k·Hs) sinh(2ky)], proportional to the stream function of the steady core flow without the thin-gap approximation, is zero on the wafer at y = Hs. -/
theorem stream_function_vanishes_on_upper_wafer (x k Hs : ℝ) (hx : 0 < x) (hk : 0 < k) (hHs : 0 < Hs) :
    sin (2 * k * x) * (Hs * sinh (2 * k * Hs) * cosh (2 * k * Hs) - Hs * cosh (2 * k * Hs) * sinh (2 * k * Hs)) = 0 := by
  ring

end AcousticStreamingBetweenTwoWafersWall
